import Mathlib

/-!
# Splitting of a vicinal crystal surface into reconstructed facets and stepped regions

A vicinal crystal surface can split into flat reconstructed facets and stepped regions. Free energies are per projected area and additive; edges cost nothing. At slope p the unreconstructed surface has f = G0 + b·p + g·p³: G0 is the flat facet's value, b·p counts steps, g·p³ is their repulsion. Reconstruction lowers G0 by D; a reconstructed stepped surface has G0 − D + bR·p + gR·p³. tline is the tangent to f at slope s, evaluated at p. mix is the free energy of a surface of mean slope u split into facets (fraction 1 − u/s) and regions of slope s, with D = 2·g·s³. In the last theorem, u is instead the slope of tangency. Dlin = L·(Tc − T)/Tc is D taken linear in temperature T, with transition temperature Tc and latent heat per area L.
-/

open Real

namespace SplittingOfAVicinalCrystalSurface

/-- The tangent to the stepped-surface free energy at slope p meets the axis of zero slope at f − p·f′(p) = G0 − 2·g·p³. -/
theorem tangent_intercept_at_zero_slope (p b g G0 f : ℝ) (hp : 0 < p) (hb : 0 < b) (hg : 0 < g) (hG0 : 0 < G0)
    (ef : f = G0 + b * p + g * p ^ 3) :
    f - p * deriv (fun p ↦ G0 + b * p + g * p ^ 3) p = G0 - 2 * g * p ^ 3 := by
  subst ef
  have hder : HasDerivAt (fun p ↦ G0 + b * p + g * p ^ 3) _ p :=
    (((hasDerivAt_id' _).const_mul b).const_add G0).fun_add (((hasDerivAt_id' _).fun_pow 3).const_mul g)
  rw [hder.deriv]
  ring

/-- The free energy of the stepped surface at slope p, minus the value at p of its tangent at slope s, equals g·(p − s)²·(p + 2·s). -/
theorem free_energy_minus_tangent_factorizes (p s b g G0 f tline : ℝ) (hp : 0 < p) (hs : 0 < s) (hb : 0 < b) (hg : 0 < g)
    (hG0 : 0 < G0) (ef : f = G0 + b * p + g * p ^ 3)
    (etline : tline = G0 + b * s + g * s ^ 3 + deriv (fun p ↦ G0 + b * p + g * p ^ 3) s * (p - s)) :
    f - tline = g * (p - s) ^ 2 * (p + 2 * s) := by
  subst etline ef
  have hder : HasDerivAt (fun p ↦ G0 + b * p + g * p ^ 3) _ s :=
    (((hasDerivAt_id' _).const_mul b).const_add G0).fun_add (((hasDerivAt_id' _).fun_pow 3).const_mul g)
  rw [hder.deriv]
  ring

/-- Take facets of free energy G0 − 2·g·s³ with weight 1 − u/s and stepped regions of slope s with weight u/s. The free energy of the uniform unreconstructed surface of slope u, minus that of this mixture, equals g·(s − u)²·(u + 2·s). -/
theorem free_energy_gain_of_splitting (s u b g G0 mix : ℝ) (hs : 0 < s) (hu : 0 < u) (hb : 0 < b) (hg : 0 < g) (hG0 : 0 < G0)
    (emix : mix = (1 - u / s) * (G0 - 2 * g * s ^ 3) + u / s * (G0 + b * s + g * s ^ 3)) :
    G0 + b * u + g * u ^ 3 - mix = g * (s - u) ^ 2 * (u + 2 * s) := by
  subst emix
  field_simp
  ring

/-- For the linear free-energy gain of reconstruction Dlin = L·(Tc − T)/Tc, the combination Dlin − T·dDlin/dT equals the latent heat L at every positive temperature T. -/
theorem linear_reconstruction_gain_gives_latent_heat (T Tc L Dlin : ℝ) (hT : 0 < T) (hTc : 0 < Tc) (hL : 0 < L)
    (eDlin : Dlin = L * (Tc - T) / Tc) :
    Dlin - T * deriv (fun T ↦ L * (Tc - T) / Tc) T = L := by
  subst eDlin
  have hder : HasDerivAt (fun T ↦ L * (Tc - T) / Tc) _ T :=
    (((hasDerivAt_id' _).const_sub Tc).const_mul L).div_const Tc
  rw [hder.deriv]
  field_simp
  ring

/-- The free energy of a reconstructed stepped surface of slope p, minus the value at p of the tangent to the unreconstructed free energy at slope u, equals 2·g·u³ − D + (bR − b − 3·g·u²)·p + gR·p³. -/
theorem reconstructed_stepped_free_energy_minus_tangent (p u b g G0 D bR gR : ℝ) (hp : 0 < p) (hu : 0 < u) (hb : 0 < b) (hg : 0 < g)
    (hG0 : 0 < G0) (hD : 0 < D) (hbR : 0 < bR) (hgR : 0 < gR) :
    G0 - D + bR * p + gR * p ^ 3 - (G0 + b * u + g * u ^ 3 + deriv (fun p ↦ G0 + b * p + g * p ^ 3) u * (p - u)) = 2 * g * u ^ 3 - D + (bR - b - 3 * g * u ^ 2) * p + gR * p ^ 3 := by
  have hder : HasDerivAt (fun p ↦ G0 + b * p + g * p ^ 3) _ u :=
    (((hasDerivAt_id' _).const_mul b).const_add G0).fun_add (((hasDerivAt_id' _).fun_pow 3).const_mul g)
  rw [hder.deriv]
  ring

end SplittingOfAVicinalCrystalSurface
